import Mathlib

/-!
# Clamp voltage of an electron channel under a field plate

A field plate covers a dielectric (thickness xi, absolute permittivity ki), a barrier (thickness xb, absolute permittivity kb) and an electron sheet, the channel. Assume laterally uniform layers, constant permittivities, no volume charge and zero displacement below the channel. The potentials are p (plate), a (dielectric–barrier interface) and b (channel). Fixed charges per area are s1 (interface) and s2 (channel). Electrons add −sn, where sn is elementary charge times electron sheet density; sg is sn at zero plate-channel voltage. By Dirichlet's principle, a and b minimise

J = ki·(a−p)²/(2·xi) + kb·(b−a)²/(2·xb) − s1·a − (s2−sn)·b,

giving b = p + (xi/ki)·(s1+s2−sn) + (xb/kb)·(s2−sn).

At zero plate-channel voltage b = p+f0, with f0 set by Fermi-level alignment and independent of xi. The clamp voltage is the rise of b from there to depletion (sn = 0).
-/

open Real

namespace ClampVoltageOfAnElectronChannel

/-- The derivative of J with respect to the interface potential a is ki·(a−p)/xi − kb·(b−a)/xb − s1: the jump in displacement across the dielectric–barrier interface minus the fixed sheet charge there. -/
theorem dirichlet_functional_deriv_interface_potential (xi xb ki kb s1 s2 sn a b p : ℝ) (hxi : 0 < xi) (hxb : 0 < xb) (hki : 0 < ki)
    (hkb : 0 < kb) (hs1 : 0 < s1) (hs2 : 0 < s2) (hsn : 0 < sn) (ha : 0 < a) (hb : 0 < b)
    (hp : 0 < p) :
    deriv (fun a ↦ ki * (a - p) ^ 2 / (2 * xi) + kb * (b - a) ^ 2 / (2 * xb) - s1 * a - (s2 - sn) * b) a = ki * (a - p) / xi - kb * (b - a) / xb - s1 := by
  have hder : HasDerivAt (fun a ↦ ki * (a - p) ^ 2 / (2 * xi) + kb * (b - a) ^ 2 / (2 * xb) - s1 * a - (s2 - sn) * b) _ a :=
    (((((((hasDerivAt_id' _).sub_const p).fun_pow 2).const_mul ki).div_const (2 * xi)).fun_add (((((hasDerivAt_id' _).const_sub b).fun_pow 2).const_mul kb).div_const (2 * xb))).fun_sub ((hasDerivAt_id' _).const_mul s1)).sub_const ((s2 - sn) * b)
  rw [hder.deriv]
  ring

/-- The derivative of J with respect to the channel potential b is the displacement in the barrier, kb·(b−a)/xb, minus the net sheet charge s2 − sn at the channel. -/
theorem dirichlet_functional_deriv_channel_potential (xi xb ki kb s1 s2 sn a b p : ℝ) (hxi : 0 < xi) (hxb : 0 < xb) (hki : 0 < ki)
    (hkb : 0 < kb) (hs1 : 0 < s1) (hs2 : 0 < s2) (hsn : 0 < sn) (ha : 0 < a) (hb : 0 < b)
    (hp : 0 < p) :
    deriv (fun b ↦ ki * (a - p) ^ 2 / (2 * xi) + kb * (b - a) ^ 2 / (2 * xb) - s1 * a - (s2 - sn) * b) b = kb * (b - a) / xb - (s2 - sn) := by
  have hder : HasDerivAt (fun b ↦ ki * (a - p) ^ 2 / (2 * xi) + kb * (b - a) ^ 2 / (2 * xb) - s1 * a - (s2 - sn) * b) _ b :=
    (((((((hasDerivAt_id' _).sub_const a).fun_pow 2).const_mul kb).div_const (2 * xb)).const_add (ki * (a - p) ^ 2 / (2 * xi))).sub_const (s1 * a)).fun_sub ((hasDerivAt_id' _).const_mul (s2 - sn))
  rw [hder.deriv]
  ring

/-- The expression for the channel potential at depletion (sn = 0) minus that at zero plate-channel voltage (sn = sg) equals sg·(xi/ki + xb/kb). The plate potential p and the fixed charges s1 and s2 cancel in the difference. -/
theorem clamp_voltage_from_channel_potential_difference (xi xb ki kb s1 s2 sg p : ℝ) (hxi : 0 < xi) (hxb : 0 < xb) (hki : 0 < ki) (hkb : 0 < kb)
    (hs1 : 0 < s1) (hs2 : 0 < s2) (hsg : 0 < sg) (hp : 0 < p) :
    p + xi / ki * (s1 + s2 - 0) + xb / kb * (s2 - 0) - (p + xi / ki * (s1 + s2 - sg) + xb / kb * (s2 - sg)) = sg * (xi / ki + xb / kb) := by
  ring

/-- The clamp voltage, written as the channel potential at depletion minus p + f0, has derivative (s1 + s2)/ki with respect to the dielectric thickness xi, with f0, the fixed charges and the other parameters held constant. -/
theorem clamp_voltage_deriv_dielectric_thickness (xi xb ki kb s1 s2 p f0 : ℝ) (hxi : 0 < xi) (hxb : 0 < xb) (hki : 0 < ki) (hkb : 0 < kb)
    (hs1 : 0 < s1) (hs2 : 0 < s2) (hp : 0 < p) (hf0 : 0 < f0) :
    deriv (fun xi ↦ p + xi / ki * (s1 + s2 - 0) + xb / kb * (s2 - 0) - (p + f0)) xi = (s1 + s2) / ki := by
  have hder : HasDerivAt (fun xi ↦ p + xi / ki * (s1 + s2 - 0) + xb / kb * (s2 - 0) - (p + f0)) _ xi :=
    (((((hasDerivAt_id' _).div_const ki).mul_const (s1 + s2 - 0)).const_add p).add_const (xb / kb * (s2 - 0))).sub_const (p + f0)
  rw [hder.deriv]
  ring

end ClampVoltageOfAnElectronChannel
